import Mathlib

/-!
# Enskog transport coefficients of dense hard spheres from a model with one flux per conserved quantity

Smooth elastic spheres have diameter ds, mass ms, number density ns and thermal speed vs = √(k_B·T/ms) at temperature T. Following Enskog, colliding spheres have uncorrelated velocities, and the collision frequency oms carries the pair distribution's contact value chs. Further, bns = 2π·ns·ds³/3, ys = bns·chs, and e0s is the dilute-gas shear viscosity.

In linear response, each conserved quantity is coupled to one flux, with reversible Euler couplings set aside. At small wavenumber q it decays at rate (a + s²/ν)q², where a is direct collisional transfer, s the coupling to the flux and ν the flux's relaxation rate. The resulting expressions are taken as given for the self-diffusion coefficient vs²/(2·oms/3), the shear viscosity etas, the longitudinal viscosity longs (bulk viscosity plus 4/3 of shear viscosity), and lams, the thermal conductivity divided by k_B. The theorems rearrange them algebraically.
-/

open Real

namespace EnskogTransportCoefficientsOfDenseHard

/-- Subtracting 4/3 of the model's shear viscosity from its longitudinal viscosity cancels the flux terms and leaves the bulk viscosity ms·ns·oms·ds²/9. -/
theorem bulk_viscosity_from_collision_frequency (ds vs ms ns chs oms bns ys etas longs : ℝ) (hds : 0 < ds) (hvs : 0 < vs) (hms : 0 < ms)
    (hns : 0 < ns) (hchs : 0 < chs) (eoms : oms = 4 * √π * ns * chs * ds ^ 2 * vs)
    (ebns : bns = 2 * π * ns * ds ^ 3 / 3) (eys : ys = bns * chs)
    (eetas : etas = ms * ns * (oms * ds ^ 2 / 15 + vs ^ 2 * (1 + 2 * ys / 5) ^ 2 / (4 * oms / 5)))
    (elongs : longs = ms * ns * (oms * ds ^ 2 / 5 + 4 / 3 * vs ^ 2 * (1 + 2 * ys / 5) ^ 2 / (4 * oms / 5))) :
    longs - 4 * etas / 3 = ms * ns * oms * ds ^ 2 / 9 := by
  subst elongs eetas eys ebns eoms
  ring

/-- The model's self-diffusion coefficient vs²/(2·oms/3) equals the dilute-gas value 3·vs/(8√π·ns·ds²) divided by the contact value chs. -/
theorem self_diffusion_eq_dilute_value_div_contact_value (ds vs ns chs oms : ℝ) (hds : 0 < ds) (hvs : 0 < vs) (hns : 0 < ns) (hchs : 0 < chs)
    (eoms : oms = 4 * √π * ns * chs * ds ^ 2 * vs) :
    vs ^ 2 / (2 * oms / 3) = 3 * vs / (8 * √π * ns * ds ^ 2) / chs := by
  subst eoms
  field_simp
  ring

/-- The model's bulk viscosity, longs − 4·etas/3, equals the dilute-gas shear viscosity times bns·(16/(5π))·ys. -/
theorem bulk_viscosity_eq_enskog_form (ds vs ms ns chs bns e0s oms ys etas longs : ℝ) (hds : 0 < ds) (hvs : 0 < vs)
    (hms : 0 < ms) (hns : 0 < ns) (hchs : 0 < chs) (ebns : bns = 2 * π * ns * ds ^ 3 / 3)
    (ee0s : e0s = 5 * ms * vs / (16 * √π * ds ^ 2))
    (eoms : oms = 4 * √π * ns * chs * ds ^ 2 * vs) (eys : ys = bns * chs)
    (eetas : etas = ms * ns * (oms * ds ^ 2 / 15 + vs ^ 2 * (1 + 2 * ys / 5) ^ 2 / (4 * oms / 5)))
    (elongs : longs = ms * ns * (oms * ds ^ 2 / 5 + 4 / 3 * vs ^ 2 * (1 + 2 * ys / 5) ^ 2 / (4 * oms / 5))) :
    longs - 4 * etas / 3 = e0s * bns * 16 / (5 * π) * ys := by
  subst elongs eetas eys eoms ee0s ebns
  field_simp
  rw [Real.sq_sqrt (by positivity)]
  ring

/-- The model's shear viscosity, the sum of a direct transfer term and a flux term, equals the dilute-gas shear viscosity times bns·[1/ys + 4/5 + (4/25 + 48/(25π))·ys]. -/
theorem shear_viscosity_eq_enskog_form (ds vs ms ns chs bns e0s oms ys etas : ℝ) (hds : 0 < ds) (hvs : 0 < vs) (hms : 0 < ms)
    (hns : 0 < ns) (hchs : 0 < chs) (ebns : bns = 2 * π * ns * ds ^ 3 / 3)
    (ee0s : e0s = 5 * ms * vs / (16 * √π * ds ^ 2))
    (eoms : oms = 4 * √π * ns * chs * ds ^ 2 * vs) (eys : ys = bns * chs)
    (eetas : etas = ms * ns * (oms * ds ^ 2 / 15 + vs ^ 2 * (1 + 2 * ys / 5) ^ 2 / (4 * oms / 5))) :
    etas = e0s * bns * (1 / ys + 4 / 5 + (4 / 25 + 48 / (25 * π)) * ys) := by
  subst eetas eys eoms ee0s ebns
  field_simp
  rw [Real.sq_sqrt (by positivity)]
  ring

/-- The model's thermal conductivity divided by k_B equals its dilute-gas value 15·e0s/(4·ms) times bns·[1/ys + 6/5 + (9/25 + 32/(25π))·ys]. -/
theorem thermal_conductivity_eq_enskog_form (ds vs ms ns chs bns e0s oms ys lams : ℝ) (hds : 0 < ds) (hvs : 0 < vs) (hms : 0 < ms)
    (hns : 0 < ns) (hchs : 0 < chs) (ebns : bns = 2 * π * ns * ds ^ 3 / 3)
    (ee0s : e0s = 5 * ms * vs / (16 * √π * ds ^ 2))
    (eoms : oms = 4 * √π * ns * chs * ds ^ 2 * vs) (eys : ys = bns * chs)
    (elams : lams = 3 * ns / 2 * (oms * ds ^ 2 / 9 + 5 / 3 * vs ^ 2 * (1 + 3 * ys / 5) ^ 2 / (8 * oms / 15))) :
    lams = 15 / (4 * ms) * e0s * bns * (1 / ys + 6 / 5 + (9 / 25 + 32 / (25 * π)) * ys) := by
  subst elams eys eoms ee0s ebns
  field_simp
  rw [Real.sq_sqrt (by positivity)]
  ring

end EnskogTransportCoefficientsOfDenseHard
